import Mathlib

/-!
# Drift and noise suppression in a phase-change cell with a projection liner

A phase-change memory cell has an amorphous core section with a conducting liner beside it. The read is ohmic, each cross-section is an equipotential, and only the amorphous resistance changes. Ra is the resistance of the amorphous section, Rp that of the liner beside it, and Rs that of everything in series with the two. par is the parallel resistance of Ra and Rp, so the cell resistance is Rs + par. ra and rp are the resistances per unit length of amorphous core and liner, and x is the fraction of the total current carried by the core. e is a relative change of Ra. The suppression factor is the relative change of the cell resistance per small relative change of Ra. In its dimensionless form, q = Ra/Rp and s = Rs/Rp.
-/

open Real

namespace DriftAndNoiseSuppressionInA

/-- The dissipation per unit length in amorphous core and liner, divided by the square of the total current, equals a square term that vanishes at x = rp/(ra + rp) plus their parallel resistance per unit length. -/
theorem dissipation_eq_square_add_parallel_resistance (x ra rp : ℝ) (hx : 0 < x) (hra : 0 < ra) (hrp : 0 < rp) :
    ra * x ^ 2 + rp * (1 - x) ^ 2 = (ra + rp) * (x - rp / (ra + rp)) ^ 2 + ra * rp / (ra + rp) := by
  field_simp
  ring

/-- The derivative of the cell resistance with respect to the amorphous resistance Ra is the square of the core's current share Rp/(Ra + Rp). -/
theorem deriv_cell_resistance_eq_core_current_share_sq (Ra Rp Rs : ℝ) (hRa : 0 < Ra) (hRp : 0 < Rp) (hRs : 0 < Rs) :
    deriv (fun Ra ↦ Rs + Ra * Rp / (Ra + Rp)) Ra = (Rp / (Ra + Rp)) ^ 2 := by
  have hder : HasDerivAt (fun Ra ↦ Rs + Ra * Rp / (Ra + Rp)) _ Ra :=
    (((hasDerivAt_id' _).mul_const Rp).fun_div ((hasDerivAt_id' _).add_const Rp) (by positivity)).const_add Rs
  rw [hder.deriv]
  field_simp
  ring

/-- The derivative of the logarithm of the cell resistance with respect to e, at e = 0, is the core's current share Rp/(Ra + Rp) times the fraction of the cell resistance that lies in the parallel section. -/
theorem suppression_factor_eq_current_share_mul_resistance_share (Ra Rp Rs par : ℝ) (hRa : 0 < Ra) (hRp : 0 < Rp) (hRs : 0 < Rs)
    (hne : Ra * (1 + 0) + Rp ≠ 0) (epar : par = Ra * Rp / (Ra + Rp)) :
    deriv (fun e ↦ log (Rs + Ra * (1 + e) * Rp / (Ra * (1 + e) + Rp))) 0 = Rp / (Ra + Rp) * par / (Rs + par) := by
  subst epar
  have hder : HasDerivAt (fun e ↦ log (Rs + Ra * (1 + e) * Rp / (Ra * (1 + e) + Rp))) _ 0 :=
    ((((((hasDerivAt_id' _).const_add 1).const_mul Ra).mul_const Rp).fun_div ((((hasDerivAt_id' _).const_add 1).const_mul Ra).add_const Rp) (by positivity)).const_add Rs).log (by positivity)
  rw [hder.deriv]
  field_simp
  ring

/-- The suppression factor written in the ratios Ra/Rp and Rs/Rp equals its form in terms of the resistances themselves. -/
theorem suppression_factor_in_resistance_ratios (Ra Rp Rs par : ℝ) (hRa : 0 < Ra) (hRp : 0 < Rp) (hRs : 0 < Rs)
    (epar : par = Ra * Rp / (Ra + Rp)) :
    Ra / Rp / ((1 + Ra / Rp) * (Rs / Rp * (1 + Ra / Rp) + Ra / Rp)) = Rp / (Ra + Rp) * par / (Rs + par) := by
  subst epar
  field_simp
  ring

/-- The derivative of the suppression factor with respect to q, at fixed s, is s − (1 + s)q² divided by the square of the factor's denominator. -/
theorem deriv_suppression_factor_wrt_resistance_ratio (q s : ℝ) (hq : 0 < q) (hs : 0 < s) :
    deriv (fun q ↦ q / ((1 + q) * (s * (1 + q) + q))) q = (s - (1 + s) * q ^ 2) / ((1 + q) ^ 2 * (s * (1 + q) + q) ^ 2) := by
  have hder : HasDerivAt (fun q ↦ q / ((1 + q) * (s * (1 + q) + q))) _ q :=
    (hasDerivAt_id' _).fun_div (((hasDerivAt_id' _).const_add 1).fun_mul ((((hasDerivAt_id' _).const_add 1).const_mul s).fun_add (hasDerivAt_id' _))) (by positivity)
  rw [hder.deriv]
  ring

end DriftAndNoiseSuppressionInA
